import Mathlib

/-!
# Acceptance energies of smart and force-bias Monte Carlo in one coordinate

Force-bias Monte Carlo samples exp(−bt·U), with potential U and bt = 1/(k_B·T). For one coordinate, the trial displacement dx (or y) is Gaussian with mean 2·lam·bt·Ad·f0 and variance 2·Ad. The bias strength lam=1/2 gives smart Monte Carlo. f0, f1 are the forces at the old and trial positions; dU is the potential change. The acceptance probability is min{1, exp(−bt·W)}, where W = dU−ln(reverse/forward proposal density)/bt; lgf, lgr are the forward and reverse Gaussian exponents.

A velocity-Verlet step of duration dt displaces a particle (mass: mass) by dxv, changing its momentum from p to pv.

For U=κx²/2, q and qp are the old and trial positions in units of 1/√(bt·κ), and hh=bt·Ad·κ. Given q, qp has mean bb·q and variance 2·hh. Here bb=1−2·lam·hh and cc=1−2·lam+2·lam²·hh. In equilibrium q has mean zero and variance one.
-/

open Real

namespace AcceptanceEnergiesOfSmartAndForce

/-- With the Gaussian exponents of the forward and reverse smart Monte Carlo moves, the acceptance energy W = dU − (lgr − lgf)/bt equals dU + (f0 + f1)·dx/2 + bt·Ad·(f1² − f0²)/4. -/
theorem smart_monte_carlo_acceptance_energy (dx f0 f1 dU Ad bt lgf lgr : ℝ) (hAd : 0 < Ad) (hbt : 0 < bt)
    (elgf : lgf = (-(dx - bt * Ad * f0) ^ 2) / (4 * Ad))
    (elgr : lgr = (-((-dx) - bt * Ad * f1) ^ 2) / (4 * Ad)) :
    dU - (lgr - lgf) / bt = dU + (f0 + f1) * dx / 2 + bt * Ad * (f1 ^ 2 - f0 ^ 2) / 4 := by
  subst elgr elgf
  field_simp
  ring

/-- One velocity-Verlet step changes the kinetic energy by (f0 + f1)·dxv/2 + (dt²/(2·mass))·(f1² − f0²)/4. These are the two force terms of the smart Monte Carlo acceptance energy, with dxv in place of dx and dt²/(2·mass) in place of bt·Ad. -/
theorem verlet_step_kinetic_energy_change (f0 f1 p mass dt dxv pv : ℝ) (hmass : 0 < mass) (hdt : 0 < dt)
    (edxv : dxv = dt * (p + dt * f0 / 2) / mass) (epv : pv = p + dt * (f0 + f1) / 2) :
    (pv ^ 2 - p ^ 2) / (2 * mass) = (f0 + f1) * dxv / 2 + dt ^ 2 / (2 * mass) * (f1 ^ 2 - f0 ^ 2) / 4 := by
  subst epv edxv
  ring

/-- The exponent −y²/(4·Ad) of a Gaussian window plus the force bias lam·bt·f0·y equals the exponent of a Gaussian of the same width centred at 2·lam·bt·Ad·f0, plus the y-independent term lam²·bt²·Ad·f0². -/
theorem tilted_gaussian_window_completed_square (f0 y Ad bt lam : ℝ) (hAd : 0 < Ad) (hbt : 0 < bt) (hlam : 0 < lam) :
    (-y ^ 2) / (4 * Ad) + lam * bt * f0 * y = (-(y - 2 * lam * bt * Ad * f0) ^ 2) / (4 * Ad) + lam ^ 2 * bt ^ 2 * Ad * f0 ^ 2 := by
  field_simp
  ring

/-- For the Gaussian force-bias move, the forward exponent minus the reverse exponent, divided by bt, equals lam·(f0 + f1)·dx + lam²·bt·Ad·(f1² − f0²). This is the part W − dU of the acceptance energy. -/
theorem gaussian_force_bias_exponent_difference (dx f0 f1 Ad bt lam : ℝ) (hAd : 0 < Ad) (hbt : 0 < bt) (hlam : 0 < lam) :
    ((dx + 2 * lam * bt * Ad * f1) ^ 2 - (dx - 2 * lam * bt * Ad * f0) ^ 2) / (4 * Ad * bt) = lam * (f0 + f1) * dx + lam ^ 2 * bt * Ad * (f1 ^ 2 - f0 ^ 2) := by
  field_simp
  ring

/-- In the harmonic well, bt·W, written as the reduced potential change (qp² − q²)/2 plus the forward minus the reverse Gaussian exponent, equals cc·(qp² − q²)/2. -/
theorem harmonic_well_acceptance_energy (q qp hh lam bb cc : ℝ) (hhh : 0 < hh) (hlam : 0 < lam) (ebb : bb = 1 - 2 * lam * hh)
    (ecc : cc = 1 - 2 * lam + 2 * lam ^ 2 * hh) :
    (qp ^ 2 - q ^ 2) / 2 + ((q - bb * qp) ^ 2 - (qp - bb * q) ^ 2) / (4 * hh) = cc * (qp ^ 2 - q ^ 2) / 2 := by
  subst ecc ebb
  field_simp
  ring

/-- The expression bb² + 2·hh, which is the variance of the trial position for an equilibrium start in the harmonic well, equals 1 + 2·hh·cc. -/
theorem harmonic_well_trial_variance_identity (hh lam bb cc : ℝ) (hhh : 0 < hh) (hlam : 0 < lam) (ebb : bb = 1 - 2 * lam * hh)
    (ecc : cc = 1 - 2 * lam + 2 * lam ^ 2 * hh) :
    bb ^ 2 + 2 * hh = 1 + 2 * hh * cc := by
  subst ecc ebb
  ring

/-- At lam = 1/2, the expression cc·(bb² + 2·hh − 1)/2, which is the equilibrium mean of bt·W for one coordinate in the harmonic well, equals hh³/4. -/
theorem harmonic_well_smart_move_mean_acceptance_energy_identity (hh : ℝ) (hhh : 0 < hh) :
    (1 - 2 * (1 / 2) + 2 * (1 / 2) ^ 2 * hh) * ((1 - 2 * (1 / 2) * hh) ^ 2 + 2 * hh - 1) / 2 = hh ^ 3 / 4 := by
  ring

end AcceptanceEnergiesOfSmartAndForce
